import Mathlib

/-!
# Binding correction to the g factor of an s electron: Breit–Pauli and Dirac results

One electron obeys the Dirac equation around a fixed point nucleus of charge Zs, without radiative corrections. In atomic units, al is the fine-structure constant and cs = 1/al the speed of light. A weak uniform magnetic field Bs along z shifts an s level with spin projection ms by ½·g·Bs·ms, defining g.

The Breit–Pauli mass correction is −(al²/8)(σ·π)⁴, with Pauli matrices σ and kinetic momentum π. For s states, to first order in Bs, (σ·π)² becomes psq + 2·Bs·ms, where the number psq stands for the squared momentum p².

The field-free 1s state has an upper radial function proportional to r^(gm−1)·exp(−Zs·r), with gm = √(1−(Zs·al)²), and a lower one lam times as large. Es is its energy minus the rest energy. The 1s g factor is (2/3)(1+2·gm) in Dirac theory and 2−(2/3)(1−gm²) in the Breit–Pauli approximation.
-/

open Real

namespace BindingCorrectionToTheGFactor

/-- With psq treated as a number, the derivative of the mass correction −(al²/8)(psq + 2·Bs·ms)² with respect to Bs at zero field is ½·(−al²·psq)·ms. This has the form ½·Δg·ms with Δg = −al²·psq. -/
theorem mass_correction_field_derivative (ms al psq : ℝ) (hal : 0 < al) (hpsq : 0 < psq) :
    deriv (fun Bs ↦ (-(al ^ 2 / 8)) * (psq + 2 * Bs * ms) ^ 2) 0 = 1 / 2 * ((-al ^ 2) * psq) * ms := by
  have hder : HasDerivAt (fun Bs ↦ (-(al ^ 2 / 8)) * (psq + 2 * Bs * ms) ^ 2) _ 0 :=
    (((((hasDerivAt_id' _).const_mul 2).mul_const ms).const_add psq).fun_pow 2).const_mul (-(al ^ 2 / 8))
  rw [hder.deriv]
  ring

/-- With cs = Zs/√(1 − gm²), the ratio lam = √(1 − gm²)/(1 + gm) satisfies cs·lam·(1 + gm) = Zs, one of the conditions from matching the 1/r terms in the radial Dirac equations for 1s. -/
theorem lower_to_upper_ratio_satisfies_matching_condition (Zs gm cs lam : ℝ) (hZs : 0 < Zs) (hgm : 0 < gm) (hne : √(1 - gm ^ 2) ≠ 0)
    (ecs : cs = Zs / √(1 - gm ^ 2)) (elam : lam = √(1 - gm ^ 2) / (1 + gm)) :
    cs * lam * (1 + gm) = Zs := by
  subst elam ecs
  field_simp

/-- With cs = Zs/√(1 − gm²) and lam = √(1 − gm²)/(1 + gm), the energy Es = −cs²·(1 − gm) satisfies Es = −cs·Zs·lam, one of the conditions from matching the constant terms in the radial Dirac equations for 1s. -/
theorem ground_state_energy_satisfies_matching_condition (Zs gm cs Es lam : ℝ) (hZs : 0 < Zs) (hgm : 0 < gm) (hne : √(1 - gm ^ 2) ≠ 0)
    (ecs : cs = Zs / √(1 - gm ^ 2)) (eEs : Es = (-cs ^ 2) * (1 - gm))
    (elam : lam = √(1 - gm ^ 2) / (1 + gm)) :
    Es = (-cs) * Zs * lam := by
  subst elam eEs ecs
  grind

/-- The Dirac expression for the 1s g factor minus the Breit–Pauli expression equals −(2/3)(1 − gm)². -/
theorem dirac_minus_breit_pauli_g_factor (gm : ℝ) (hgm : 0 < gm) :
    2 / 3 * (1 + 2 * gm) - (2 - 2 / 3 * (1 - gm ^ 2)) = (-(2 / 3)) * (1 - gm) ^ 2 := by
  ring

end BindingCorrectionToTheGFactor
